import Mathlib

/-!
# Lateral field and impact ionisation near the drain of a MOSFET

In the high-field region near the drain of a silicon n-channel MOSFET, y is the distance from the saturation point towards the drain. The lateral field has magnitude Es and zero gradient at y = 0, and is uniform over the depth xj1 of the current. The charge per gate area is independent of y, and no flux leaves through the bottom. The permittivities of semiconductor and gate insulator are es1 and eo1, and tx1 is the insulator thickness. With ℓ = √(es1·xj1·tx1/eo1), the potential in excess of its value at y = 0 is ℓ·Es·sinh(y/ℓ).

At local field magnitude x, an electron creates A·exp(−b/x) pairs per unit path length, with positive constants A and b. Integrated over potential instead of distance, this coefficient gives an integrand proportional to exp(−b/x)/x.
-/

open Real

namespace LateralFieldAndImpactIonisationNear

/-- For the lateral field Es·cosh(y/ℓ), the field gradient times es1·xj1 equals the insulator capacitance per area, eo1/tx1, times the excess potential ℓ·Es·sinh(y/ℓ). -/
theorem cosh_field_satisfies_charge_balance (y Es es1 xj1 tx1 eo1 : ℝ) (hy : 0 < y) (hEs : 0 < Es) (hes1 : 0 < es1) (hxj1 : 0 < xj1)
    (htx1 : 0 < tx1) (heo1 : 0 < eo1) :
    es1 * xj1 * deriv (fun y ↦ Es * cosh (y / √(es1 * xj1 * tx1 / eo1))) y = eo1 / tx1 * √(es1 * xj1 * tx1 / eo1) * Es * sinh (y / √(es1 * xj1 * tx1 / eo1)) := by
  have hder : HasDerivAt (fun y ↦ Es * cosh (y / √(es1 * xj1 * tx1 / eo1))) _ y :=
    ((hasDerivAt_id' _).div_const (√(es1 * xj1 * tx1 / eo1))).cosh.const_mul Es
  rw [hder.deriv]
  grind

/-- The derivative of exp(−b/x)/x with respect to the field x is (b − x)·exp(−b/x)/x³. -/
theorem deriv_ionisation_integrand_wrt_field (x b : ℝ) (hx : 0 < x) (hb : 0 < b) :
    deriv (fun x ↦ exp ((-b) / x) / x) x = (b - x) * exp ((-b) / x) / x ^ 3 := by
  have hder : HasDerivAt (fun x ↦ exp ((-b) / x) / x) _ x :=
    ((hasDerivAt_const _ (-b)).fun_div (hasDerivAt_id' _) (by positivity)).exp.fun_div (hasDerivAt_id' _) (by positivity)
  rw [hder.deriv]
  field_simp
  ring

end LateralFieldAndImpactIonisationNear
